import Mathlib

/-!
# Reflectance, transmittance and absorptance of a thin resistive film on a transparent substrate

Light falls at normal incidence from vacuum on a conducting film lying on a transparent, semi-infinite substrate of real refractive index ns > 1. All media are nonmagnetic. The film is much thinner than its skin depth and the wavelength and is treated as a sheet of real, positive sheet resistance Rₛ. Its normalised conductance is ys = Z₀/Rₛ, where Z₀ is the vacuum impedance, and us = ys/(1 + ns).

The electric field is continuous across the sheet, and the magnetic field jumps by the sheet current. With D = 1 + ns + ys, these conditions give the reflectance Rr = (1 − 2/D)², the transmittance 4·ns/D² and the absorptance by Joule heating A = 4·ys/D². The theorems take these expressions as given. The factor G = 1/(1 − √Rr)², equal to D²/4, converts transmittance into ns and absorptance into ys. Here log is the natural logarithm.
-/

open Real

namespace ReflectanceTransmittanceAndAbsorptanceOfA

/-- For positive ns and ys, one minus the reflectance (1 − 2/D)² minus the transmittance 4·ns/D² equals the absorptance 4·ys/D², where D = 1 + ns + ys. -/
theorem one_sub_reflectance_sub_transmittance_eq_absorptance (ns ys : ℝ) (hns : 0 < ns) (hys : 0 < ys) :
    1 - (1 - 2 / (1 + ns + ys)) ^ 2 - 4 * ns / (1 + ns + ys) ^ 2 = 4 * ys / (1 + ns + ys) ^ 2 := by
  field_simp
  ring

/-- For positive ns and us, the absorptance at ys = us·(1 + ns) equals [1 − ((1 − us)/(1 + us))²]/(1 + ns). -/
theorem absorptance_in_terms_of_conductance_ratio (ns us : ℝ) (hns : 0 < ns) (hus : 0 < us) :
    4 * (us * (1 + ns)) / (1 + ns + us * (1 + ns)) ^ 2 = (1 - ((1 - us) / (1 + us)) ^ 2) / (1 + ns) := by
  field_simp
  ring

/-- For a positive reflectance Rr different from 1, the factor G = 1/(1 − √Rr)² has the relative derivative (1/G)·dG/dRr = 1/(√Rr·(1 − √Rr)). -/
theorem relative_derivative_of_inversion_factor_wrt_reflectance (Rr : ℝ) (hRr : 0 < Rr) (hne : (1 - √Rr) ^ 2 ≠ 0) (hne1 : √Rr * (1 - √Rr) ≠ 0) :
    deriv (fun Rr ↦ 1 / (1 - √Rr) ^ 2) Rr * (1 - √Rr) ^ 2 = 1 / (√Rr * (1 - √Rr)) := by
  have hder : HasDerivAt (fun Rr ↦ 1 / (1 - √Rr) ^ 2) _ Rr :=
    (hasDerivAt_const _ 1).fun_div ((((hasDerivAt_id' _).sqrt (by positivity)).const_sub 1).fun_pow 2) hne
  rw [hder.deriv]
  grind

/-- At fixed substrate index ns > 0, the logarithmic sensitivity ys·d(log A)/dys of the absorptance, evaluated at ys = us·(1 + ns) with us > 0, equals (1 − us)/(1 + us). -/
theorem logarithmic_sensitivity_of_absorptance_to_conductance (ns us : ℝ) (hns : 0 < ns) (hus : 0 < us) :
    us * (1 + ns) * deriv (fun ys ↦ log (4 * ys / (1 + ns + ys) ^ 2)) (us * (1 + ns)) = (1 - us) / (1 + us) := by
  have hder : HasDerivAt (fun ys ↦ log (4 * ys / (1 + ns + ys) ^ 2)) _ (us * (1 + ns)) :=
    (((hasDerivAt_id' _).const_mul 4).fun_div (((hasDerivAt_id' _).const_add (1 + ns)).fun_pow 2) (by positivity)).log (by positivity)
  rw [hder.deriv]
  field_simp
  ring

end ReflectanceTransmittanceAndAbsorptanceOfA
